import Mathlib

/-!
# Aluminium fraction of an AlGaN layer from two growth rates

GaN grows along c at rate G₁; with an aluminium precursor added, AlₓGa₁₋ₓN grows at G₂. Premises: steady, flat, dense, uniform, relaxed layers; unchanged gallium incorporation flux; volume per group-III atom linear in x. Vg and Va are the volumes per group-III atom in GaN and AlN; Jg and Ja are the gallium and aluminium incorporation fluxes, so G₁ = Vg·Jg and G₂ = Vg·Jg + Va·Ja. Then x = (ps−1)/(ps−1+rs), with ps = G₂/G₁ and rs = Va/Vg.

For a strained layer instead, u is the strain in both in-plane directions, w the strain along c, and C13, C33 are elastic constants.

If the gallium flux does change, fs is the fraction remaining at rate G₂. In the last theorem u means G₁, w means G₂, and qs is the aluminium flow divided by the flow that gives G₂.
-/

open Real

namespace AluminiumFractionOfAnAlganLayer

/-- With the rate ratio ps = (Vg·Jg + Va·Ja)/(Vg·Jg) and the volume ratio rs = Va/Vg, the expression (ps − 1)/(ps − 1 + rs) equals aluminium's share Ja/(Jg + Ja) of the group-III incorporation flux. -/
theorem rate_ratio_formula_eq_aluminium_flux_fraction (Ja Jg Vg Va : ℝ) (hJa : 0 < Ja) (hJg : 0 < Jg) (hVg : 0 < Vg) (hVa : 0 < Va)
    (hne : (Vg * Jg + Va * Ja) / (Vg * Jg) - 1 + Va / Vg ≠ 0) :
    ((Vg * Jg + Va * Ja) / (Vg * Jg) - 1) / ((Vg * Jg + Va * Ja) / (Vg * Jg) - 1 + Va / Vg) = Ja / (Jg + Ja) := by
  grind

/-- At fixed volume ratio rs, the derivative of x = (ps − 1)/(ps − 1 + rs) with respect to the rate ratio ps is (1 − x)²/rs. -/
theorem deriv_composition_wrt_rate_ratio (rs ps : ℝ) (hrs : 0 < rs) (hps : 0 < ps) (hne : ps - 1 + rs ≠ 0) :
    deriv (fun ps ↦ (ps - 1) / (ps - 1 + rs)) ps = (1 - (ps - 1) / (ps - 1 + rs)) ^ 2 / rs := by
  have hder : HasDerivAt (fun ps ↦ (ps - 1) / (ps - 1 + rs)) _ ps :=
    ((hasDerivAt_id' _).sub_const 1).fun_div (((hasDerivAt_id' _).sub_const 1).add_const rs) hne
  rw [hder.deriv]
  field_simp
  ring

/-- At fixed rate ratio ps, the derivative of x = (ps − 1)/(ps − 1 + rs) with respect to the volume ratio rs is −x(1 − x)/rs. -/
theorem deriv_composition_wrt_volume_ratio (rs ps : ℝ) (hrs : 0 < rs) (hps : 0 < ps) (hne : ps - 1 + rs ≠ 0) :
    deriv (fun rs ↦ (ps - 1) / (ps - 1 + rs)) rs = (-((ps - 1) / (ps - 1 + rs))) * (1 - (ps - 1) / (ps - 1 + rs)) / rs := by
  have hder : HasDerivAt (fun rs ↦ (ps - 1) / (ps - 1 + rs)) _ rs :=
    (hasDerivAt_const _ (ps - 1)).fun_div ((hasDerivAt_id' _).const_add (ps - 1)) hne
  rw [hder.deriv]
  field_simp
  ring

/-- For a tensile in-plane strain u, the normal stress, written as the derivative of 2·C13·u·w + C33·w²/2 with respect to the strain w along c, vanishes at w = −2·C13·u/C33. The equation is stated with u added to both sides. -/
theorem normal_stress_vanishes_at_given_c_axis_strain (u C13 C33 : ℝ) (hu : 0 < u) (hC13 : 0 < C13) (hC33 : 0 < C33) :
    deriv (fun w ↦ 2 * C13 * u * w + C33 * w ^ 2 / 2) ((-2) * C13 * u / C33) + u = u := by
  have hder : HasDerivAt (fun w ↦ 2 * C13 * u * w + C33 * w ^ 2 / 2) _ ((-2) * C13 * u / C33) :=
    ((hasDerivAt_id' _).const_mul (2 * C13 * u)).fun_add ((((hasDerivAt_id' _).fun_pow 2).const_mul C33).div_const 2)
  rw [hder.deriv]
  grind

/-- Replacing the rate ratio ps by ps/fs in the composition formula, where fs is the remaining fraction of the gallium flux, gives (ps − fs)/(ps − fs + rs·fs). -/
theorem composition_formula_with_rescaled_rate_ratio (rs fs ps : ℝ) (hrs : 0 < rs) (hfs : 0 < fs) (hps : 0 < ps) (hne : ps / fs - 1 + rs ≠ 0)
    (hne1 : ps - fs + rs * fs ≠ 0) :
    (ps / fs - 1) / (ps / fs - 1 + rs) = (ps - fs) / (ps - fs + rs * fs) := by
  field_simp

/-- With gallium loss and aluminium flux both proportional to the relative flow qs, the gallium contribution u·(1 − (1 − fs)·qs) and the aluminium contribution qs·(w − fs·u) to the growth rate add up to u + qs·(w − u). This is a straight line in qs that does not depend on fs. -/
theorem growth_rate_line_independent_of_gallium_loss (u w fs qs : ℝ) (hu : 0 < u) (hw : 0 < w) (hfs : 0 < fs) (hqs : 0 < qs) :
    u * (1 - (1 - fs) * qs) + qs * (w - fs * u) = u + qs * (w - u) := by
  ring

end AluminiumFractionOfAnAlganLayer
